import Mathlib

/-!
# Third-order intercept of a three-stage amplifier cascade

Three unilateral, memoryless stages are matched, so their gains multiply. Second-order terms are omitted, third-order products add in phase, and units are linear. One stage maps input u to a1·u − b1·u³, with a1, b1 > 0. For two tones, each of amplitude x and power x²/2, the leading output amplitudes are taken as a1·x per tone and (3/4)·b1·x³ at 2ω₁ − ω₂. Pa = 2·a1/(3·b1) is this stage's input intercept power.

Ga, Gb, Gc are the power gains of stages 1, 2, 3, and Qa, Qb, Qc their input intercept powers. Strue = 1/Qa + Ga/Qb + Ga·Gb/Qc is the chain's reciprocal input intercept. Swrong = Ga/Qa + Ga·Gb/Qb + Ga·Gb·Gc/Qc is the incorrect version, which compares the power leaving each stage with its input intercept. Thus Swrong/Strue is the correct intercept divided by the wrong one.
-/

open Real

namespace ThirdOrderInterceptOfAThree

/-- At the tone amplitude √(2·Pa), which carries power Pa, the extrapolated amplitude of the third-order product equals that of the linearly amplified tone. -/
theorem product_equals_tone_at_intercept (a1 b1 Pa : ℝ) (ha1 : 0 < a1) (hb1 : 0 < b1) (ePa : Pa = 2 * a1 / (3 * b1)) :
    3 / 4 * b1 * (√(2 * Pa)) ^ 3 = a1 * √(2 * Pa) := by
  subst ePa
  grind

/-- The leading amplitude of a stage's third-order product, divided by that of an output tone, equals the input power per tone x²/2 divided by the input intercept Pa. -/
theorem product_to_tone_ratio_eq_power_over_intercept (x a1 b1 Pa : ℝ) (hx : 0 < x) (ha1 : 0 < a1) (hb1 : 0 < b1)
    (ePa : Pa = 2 * a1 / (3 * b1)) :
    3 / 4 * b1 * x ^ 3 / (a1 * x) = x ^ 2 / 2 / Pa := by
  subst ePa
  field_simp
  ring

/-- Dividing the gain accumulated through each stage by that stage's output intercept (its gain times its input intercept) and summing over the three stages gives the correct reciprocal intercept Strue. -/
theorem output_referred_sum_eq_reciprocal_intercept (Ga Gb Gc Qa Qb Qc Strue : ℝ) (hGa : 0 < Ga) (hGb : 0 < Gb) (hGc : 0 < Gc) (hQa : 0 < Qa)
    (hQb : 0 < Qb) (hQc : 0 < Qc) (eStrue : Strue = 1 / Qa + Ga / Qb + Ga * Gb / Qc) :
    Ga / (Ga * Qa) + Ga * Gb / (Gb * Qb) + Ga * Gb * Gc / (Gc * Qc) = Strue := by
  subst eStrue
  field_simp

/-- The error factor Swrong/Strue equals the sum of the three stage gains, each weighted by that stage's fractional share of Strue. -/
theorem error_factor_eq_share_weighted_gains (Ga Gb Gc Qa Qb Qc Strue Swrong : ℝ) (hGa : 0 < Ga) (hGb : 0 < Gb) (hGc : 0 < Gc)
    (hQa : 0 < Qa) (hQb : 0 < Qb) (hQc : 0 < Qc)
    (eStrue : Strue = 1 / Qa + Ga / Qb + Ga * Gb / Qc)
    (eSwrong : Swrong = Ga / Qa + Ga * Gb / Qb + Ga * Gb * Gc / Qc) :
    Swrong / Strue = Ga * (1 / Qa) / Strue + Gb * (Ga / Qb) / Strue + Gc * (Ga * Gb / Qc) / Strue := by
  subst eSwrong eStrue
  ring

end ThirdOrderInterceptOfAThree
